import Mathlib

/-!
# Charge and current induced by a drifting carrier in a planar sensor

A low-gain avalanche sensor is modelled as a depleted slab of thickness L and uniform permittivity ep, with the anode at x=0 and the cathode at x=L, both at constant potential. Fields are quasi-static. A carrier of charge s at depth x0 contributes a potential whose integral over the plane at depth x is taken as given: Φ(x) = s·x·(L−x0)/(ep·L) for x<x0 and Φ(x) = s·x0·(L−x)/(ep·L) for x>x0. By Gauss's law, the induced charge is −ep·Φ′ on the anode and ep·Φ′ on the cathode, where Φ′ = dΦ/dx. The signal current is the derivative of the anode charge with respect to time t. For moving carriers, x0 is the initial position and u the constant drift speed. Holes drift toward the cathode, and electrons, of charge −q, toward the anode. All variables are assumed positive.
-/

open Real

namespace ChargeAndCurrentInducedByA

/-- The slope of the integrated potential Φ on the cathode side of the carrier minus its slope on the anode side equals −s/ep. -/
theorem integrated_potential_slope_jump (x x0 L ep s : ℝ) (hx : 0 < x) (hx0 : 0 < x0) (hL : 0 < L) (hep : 0 < ep) (hs : 0 < s) :
    deriv (fun x ↦ s * x0 * (L - x) / (ep * L)) x - deriv (fun x ↦ s * x * (L - x0) / (ep * L)) x = (-s) / ep := by
  have hder1 : HasDerivAt (fun x ↦ s * x0 * (L - x) / (ep * L)) _ x :=
    (((hasDerivAt_id' _).const_sub L).const_mul (s * x0)).div_const (ep * L)
  have hder2 : HasDerivAt (fun x ↦ s * x * (L - x0) / (ep * L)) _ x :=
    (((hasDerivAt_id' _).const_mul s).mul_const (L - x0)).div_const (ep * L)
  rw [hder1.deriv, hder2.deriv]
  field_simp
  ring

/-- The charge induced on the anode, −ep times the slope of Φ on the anode side of the carrier, equals −s·(1 − x0/L). -/
theorem induced_charge_on_anode (x x0 L ep s : ℝ) (hx : 0 < x) (hx0 : 0 < x0) (hL : 0 < L) (hep : 0 < ep) (hs : 0 < s) :
    (-ep) * deriv (fun x ↦ s * x * (L - x0) / (ep * L)) x = (-s) * (1 - x0 / L) := by
  have hder : HasDerivAt (fun x ↦ s * x * (L - x0) / (ep * L)) _ x :=
    (((hasDerivAt_id' _).const_mul s).mul_const (L - x0)).div_const (ep * L)
  rw [hder.deriv]
  field_simp

/-- The charge induced on the cathode, ep times the slope of Φ on the cathode side of the carrier, equals −s·x0/L. -/
theorem induced_charge_on_cathode (x x0 L ep s : ℝ) (hx : 0 < x) (hx0 : 0 < x0) (hL : 0 < L) (hep : 0 < ep) (hs : 0 < s) :
    ep * deriv (fun x ↦ s * x0 * (L - x) / (ep * L)) x = (-s) * x0 / L := by
  have hder : HasDerivAt (fun x ↦ s * x0 * (L - x) / (ep * L)) _ x :=
    (((hasDerivAt_id' _).const_sub L).const_mul (s * x0)).div_const (ep * L)
  rw [hder.deriv]
  field_simp

/-- For a carrier of positive charge s at position x0 + u·t, the induced anode charge −s·(1 − (x0 + u·t)/L) has the time derivative s·u/L. -/
theorem current_induced_by_positive_carrier (x0 t L u s : ℝ) (hx0 : 0 < x0) (ht : 0 < t) (hL : 0 < L) (hu : 0 < u) (hs : 0 < s) :
    deriv (fun t ↦ (-s) * (1 - (x0 + u * t) / L)) t = s * u / L := by
  have hder : HasDerivAt (fun t ↦ (-s) * (1 - (x0 + u * t) / L)) _ t :=
    (((((hasDerivAt_id' _).const_mul u).const_add x0).div_const L).const_sub 1).const_mul (-s)
  rw [hder.deriv]
  ring

/-- For an electron at position x0 − u·t, the induced anode charge q·(1 − (x0 − u·t)/L) has the time derivative q·u/L. -/
theorem current_induced_by_electron (x0 t L u q : ℝ) (hx0 : 0 < x0) (ht : 0 < t) (hL : 0 < L) (hu : 0 < u) (hq : 0 < q) :
    deriv (fun t ↦ q * (1 - (x0 - u * t) / L)) t = q * u / L := by
  have hder : HasDerivAt (fun t ↦ q * (1 - (x0 - u * t) / L)) _ t :=
    (((((hasDerivAt_id' _).const_mul u).const_sub x0).div_const L).const_sub 1).const_mul q
  rw [hder.deriv]
  ring

/-- The Gaussian profile ρ = exp(−(x − u·t)²), which moves toward the cathode at speed u, satisfies the continuity equation for holes, ∂ρ/∂t = −u·∂ρ/∂x. -/
theorem drifting_gaussian_satisfies_hole_continuity_equation (x t u : ℝ) (hx : 0 < x) (ht : 0 < t) (hu : 0 < u) :
    deriv (fun t ↦ exp (-(x - u * t) ^ 2)) t = (-u) * deriv (fun x ↦ exp (-(x - u * t) ^ 2)) x := by
  have hder1 : HasDerivAt (fun t ↦ exp (-(x - u * t) ^ 2)) _ t :=
    ((((hasDerivAt_id' _).const_mul u).const_sub x).fun_pow 2).fun_neg.exp
  have hder2 : HasDerivAt (fun x ↦ exp (-(x - u * t) ^ 2)) _ x :=
    (((hasDerivAt_id' _).sub_const (u * t)).fun_pow 2).fun_neg.exp
  rw [hder1.deriv, hder2.deriv]
  ring

end ChargeAndCurrentInducedByA
